import Mathlib

/-!
# Two-dimensional exciton with a logarithmic electron–hole attraction

An exciton of reduced mass μ lies in a sheet with screening length r₀, between media of mean permittivity K. At small separation r, the Rytova–Keldysh attraction becomes U ln(r/r_c), with U = e²/(4πε₀r₀) and r_c independent of μ. The levels are Eₙ = U[λₙ + ln(a/r_c)], with pure numbers λₙ and a = ħ/√(μU). In the theorems, Us and ms are U and μ in units with ħ = 1.

The 1s and 2p trial radial functions are exp(−r/b) and r·exp(−r/b), with width b. For b = a, their spacing in the full potential is U∫₀^∞ [(1+s)⁻² − (1+s)⁻⁴] dt/√(1+t²), where t is the potential's Laplace variable, s = ηt/2 and η = Ka/r₀. As η → 0, the measure dt/√(1+t²) becomes ds/s.
-/

open Real

namespace TwoDimensionalExcitonWithALogarithmic

/-- For positive r and b, the derivative of the 2p trial radial function r·exp(−r/b) with respect to r is (1 − r/b)·exp(−r/b). -/
theorem deriv_2p_radial_function (r b : ℝ) (hr : 0 < r) (hb : 0 < b) :
    deriv (fun r ↦ r * exp ((-r) / b)) r = (1 - r / b) * exp ((-r) / b) := by
  have hder : HasDerivAt (fun r ↦ r * exp ((-r) / b)) _ r :=
    (hasDerivAt_id' _).fun_mul ((hasDerivAt_id' _).fun_neg.div_const b).exp
  rw [hder.deriv]
  ring

/-- For positive U and μ, with ħ = 1, the mass-dependent term U ln a = U ln(1/√(μU)) of the energy levels satisfies μ·∂(U ln a)/∂μ = −U/2. -/
theorem mass_times_mass_deriv_of_log_energy_term (Us ms : ℝ) (hUs : 0 < Us) (hms : 0 < ms) :
    ms * deriv (fun ms ↦ Us * log (1 / √(ms * Us))) ms = (-Us) / 2 := by
  have hder : HasDerivAt (fun ms ↦ Us * log (1 / √(ms * Us))) _ ms :=
    (((hasDerivAt_const _ 1).fun_div (((hasDerivAt_id' _).mul_const Us).sqrt (by positivity)) (by positivity)).log (by positivity)).const_mul Us
  rw [hder.deriv]
  field_simp
  rw [Real.sq_sqrt (by positivity)]
  ring

/-- For s > 0, the integrand [(1+s)⁻² − (1+s)⁻⁴]/s of the 1s–2p spacing in the limit η → 0, in units of U, equals (2+s)/(1+s)⁴. -/
theorem limiting_spacing_integrand_simplifies (s : ℝ) (hs : 0 < s) :
    (1 / (1 + s) ^ 2 - 1 / (1 + s) ^ 4) / s = (2 + s) / (1 + s) ^ 4 := by
  field_simp
  ring

end TwoDimensionalExcitonWithALogarithmic
